import Mathlib

/-!
# Force on a small gas bubble in a standing sound wave

A small, undamped spherical gas bubble is held in a weak standing sound wave. The surrounding liquid, of density rho, is treated as locally incompressible and irrotational.

Near t = 0 the bubble radius is R = q + b·t + a·t²/2, so q, b and a are the radius, wall velocity and wall acceleration at t = 0. The volume is V = 4πR³/3. The incident liquid velocity, uniform over the bubble, is u = v + w·t, with value v and acceleration w at t = 0. Integrating the wall pressure gives the instantaneous force 2π·rho·R²·(R·du/dt + u·dR/dt).

The period-averaged (primary Bjerknes) force is −F0·sin(2·kk·x), where x is the bubble's position measured from a pressure antinode, kk the wavenumber and F0 the force amplitude, positive for bubbles below the resonant size. Both force expressions are taken as given.
-/

open Real

namespace ForceOnASmallGasBubble

/-- At t = 0, for positive q, b, a, v, w and rho, the sum of rho·V·du/dt and the time derivative of ½·rho·V·u equals the instantaneous force expression 2π·rho·q²·(q·w + b·v). -/
theorem instantaneous_force_splits_into_inertial_term_and_time_derivative (q b a v w rho : ℝ) (hq : 0 < q) (hb : 0 < b) (ha : 0 < a) (hv : 0 < v) (hw : 0 < w)
    (hrho : 0 < rho) :
    rho * (4 * π * (q + b * 0 + a * 0 ^ 2 / 2) ^ 3 / 3) * deriv (fun t ↦ v + w * t) 0 + deriv (fun t ↦ rho * (4 * π * (q + b * t + a * t ^ 2 / 2) ^ 3 / 3) * (v + w * t) / 2) 0 = 2 * π * rho * q ^ 2 * (q * w + b * v) := by
  have hder1 : HasDerivAt (fun t ↦ v + w * t) _ 0 :=
    ((hasDerivAt_id' _).const_mul w).const_add v
  have hder2 : HasDerivAt (fun t ↦ rho * (4 * π * (q + b * t + a * t ^ 2 / 2) ^ 3 / 3) * (v + w * t) / 2) _ 0 :=
    (((((((((hasDerivAt_id' _).const_mul b).const_add q).fun_add ((((hasDerivAt_id' _).fun_pow 2).const_mul a).div_const 2)).fun_pow 3).const_mul (4 * π)).div_const 3).const_mul rho).fun_mul (((hasDerivAt_id' _).const_mul w).const_add v)).div_const 2
  rw [hder1.deriv, hder2.deriv]
  ring

/-- For positive x, kk and F0, the mean force −F0·sin(2·kk·x) equals minus the derivative with respect to x of the potential −F0·cos(2·kk·x)/(2·kk). -/
theorem mean_force_is_negative_gradient_of_potential (x kk F0 : ℝ) (hx : 0 < x) (hkk : 0 < kk) (hF0 : 0 < F0) :
    -deriv (fun x ↦ (-F0) * cos (2 * kk * x) / (2 * kk)) x = (-F0) * sin (2 * kk * x) := by
  have hder : HasDerivAt (fun x ↦ (-F0) * cos (2 * kk * x) / (2 * kk)) _ x :=
    (((hasDerivAt_id' _).const_mul (2 * kk)).cos.const_mul (-F0)).div_const (2 * kk)
  rw [hder.deriv]
  field_simp

end ForceOnASmallGasBubble
